import Mathlib

/-!
# Threshold shift from self-limited trapping over an AlGaN barrier with finite channel capacitance

Under constant gate voltage, electrons from an AlGaN/GaN channel in equilibrium pass thermionically over the barrier; a constant fraction is trapped permanently at the insulator/AlGaN interface. Trapped charge −Q per area shifts the threshold by Q/cd. Per unit area, cd and cb are the insulator and barrier capacitances, and cs is cb in series with the channel capacitance C_ch, taken as constant; et = cb/C_ch.

With thermal voltage vt = kT/q, initial trapping current density j0 and time tt, the shift is vt·(1+cs/cd)·ln(1+tt/t₁), where t₁ = (cd+cs)·vt/j0. An ideally conducting channel has cs = cb, giving amplitude S₀ = vt·(1+cb/cd) and time constant t₀ = (cd+cb)·vt/j0. Finite C_ch reduces both by the fraction dd, where 1−dd = (cd+cs)/(cd+cb). With reduced time u = tt/t₀, the shift is S₀·(1−dd)·ln(1+u/(1−dd)).
-/

open Real

namespace ThresholdShiftFromSelfLimitedTrapping

/-- The threshold shift vt·(1+cs/cd)·ln(1+tt/t₁) has time derivative j0/cd at tt = 0, independent of the series capacitance cs. -/
theorem initial_threshold_shift_rate (cd cs vt j0 : ℝ) (hcd : 0 < cd) (hcs : 0 < cs) (hvt : 0 < vt) (hj0 : 0 < j0) :
    deriv (fun tt ↦ cd * vt * (1 + cs / cd) * log (1 + tt / ((cd + cs) * vt / j0)) / cd) 0 = j0 / cd := by
  have hder : HasDerivAt (fun tt ↦ cd * vt * (1 + cs / cd) * log (1 + tt / ((cd + cs) * vt / j0)) / cd) _ 0 :=
    (((((hasDerivAt_id' _).div_const ((cd + cs) * vt / j0)).const_add 1).log (by positivity)).const_mul (cd * vt * (1 + cs / cd))).div_const cd
  rw [hder.deriv]
  field_simp
  ring

/-- With the series capacitance cs = 1/(1/cb + et/cb), the ratio (cd+cs)/(cd+cb) equals 1 minus the fraction cb/(cd+cb)·et/(1+et). -/
theorem capacitance_ratio_eq_one_sub_reduction_fraction (cd cb et : ℝ) (hcd : 0 < cd) (hcb : 0 < cb) (het : 0 < et) :
    (cd + 1 / (1 / cb + et / cb)) / (cd + cb) = 1 - cb / (cd + cb) * et / (1 + et) := by
  field_simp
  ring

/-- At fixed reduced time u > 0, the threshold shift in units of S₀, (1−dd)·ln(1+u/(1−dd)), has derivative −[ln(1+u) − u/(1+u)] with respect to the fraction dd at dd = 0. -/
theorem first_order_coefficient_of_threshold_shift (u : ℝ) (hu : 0 < u) :
    deriv (fun dd ↦ (1 - dd) * log (1 + u / (1 - dd))) 0 = -(log (1 + u) - u / (1 + u)) := by
  have hder : HasDerivAt (fun dd ↦ (1 - dd) * log (1 + u / (1 - dd))) _ 0 :=
    ((hasDerivAt_id' _).const_sub 1).fun_mul ((((hasDerivAt_const _ u).fun_div ((hasDerivAt_id' _).const_sub 1) (by positivity)).const_add 1).log (by positivity))
  rw [hder.deriv]
  ring

/-- For u > 0, the factor ln(1+u) − u/(1+u) in the first-order correction to the threshold shift has derivative u/(1+u)² with respect to the reduced time u. -/
theorem time_derivative_of_correction_factor (u : ℝ) (hu : 0 < u) :
    deriv (fun u ↦ log (1 + u) - u / (1 + u)) u = u / (1 + u) ^ 2 := by
  have hder : HasDerivAt (fun u ↦ log (1 + u) - u / (1 + u)) _ u :=
    (((hasDerivAt_id' _).const_add 1).log (by positivity)).fun_sub ((hasDerivAt_id' _).fun_div ((hasDerivAt_id' _).const_add 1) (by positivity))
  rw [hder.deriv]
  field_simp
  ring

end ThresholdShiftFromSelfLimitedTrapping
